import Mathlib

/-!
# Parallel channel cracks in a tensioned film on a compliant underlayer

A film of thickness h and plane-strain modulus Ep carries a uniform tension sg. It is bonded to an unstressed underlayer of thickness t and shear modulus μ on a rigid base. Parallel channel cracks advance together at spacing Sg; x is the distance from one channel towards the next. In the shear-lag model, with film displacement uniform through the thickness and the underlayer in simple shear, the displacement normal to the channels is taken to be

u(x) = (sg·Lg/Ep)·sinh((Sg/2 − x)/Lg)/cosh(Sg/(2·Lg)),

where Lg = √(Ep·h·t/μ) is the shear-lag length. The stress added to the film's tension is Ep·du/dx. The steady-state energy release rate of each channel (energy released per unit advance, divided by h) is taken to be sg·u(0). In the theorems Ep, sg, Lg and Sg are arbitrary positive reals.
-/

open Real

namespace ParallelChannelCracksInATensioned

/-- At the channel face x = 0, the added stress Ep·du/dx equals −sg, cancelling the film's tension. -/
theorem added_stress_cancels_tension_at_first_channel (Ep sg Lg Sg : ℝ) (hEp : 0 < Ep) (hsg : 0 < sg) (hLg : 0 < Lg) (hSg : 0 < Sg) :
    Ep * deriv (fun x ↦ sg * Lg / Ep * sinh ((Sg / 2 - x) / Lg) / cosh (Sg / (2 * Lg))) 0 = -sg := by
  have hder : HasDerivAt (fun x ↦ sg * Lg / Ep * sinh ((Sg / 2 - x) / Lg) / cosh (Sg / (2 * Lg))) _ 0 :=
    ((((hasDerivAt_id' _).const_sub (Sg / 2)).div_const Lg).sinh.const_mul (sg * Lg / Ep)).div_const (cosh (Sg / (2 * Lg)))
  rw [hder.deriv]
  field_simp
  ring

/-- At the neighbouring channel face x = Sg, the added stress Ep·du/dx equals −sg, cancelling the film's tension. -/
theorem added_stress_cancels_tension_at_next_channel (Ep sg Lg Sg : ℝ) (hEp : 0 < Ep) (hsg : 0 < sg) (hLg : 0 < Lg) (hSg : 0 < Sg) :
    Ep * deriv (fun x ↦ sg * Lg / Ep * sinh ((Sg / 2 - x) / Lg) / cosh (Sg / (2 * Lg))) Sg = -sg := by
  have hder : HasDerivAt (fun x ↦ sg * Lg / Ep * sinh ((Sg / 2 - x) / Lg) / cosh (Sg / (2 * Lg))) _ Sg :=
    ((((hasDerivAt_id' _).const_sub (Sg / 2)).div_const Lg).sinh.const_mul (sg * Lg / Ep)).div_const (cosh (Sg / (2 * Lg)))
  rw [hder.deriv]
  simp only [Real.sinh_eq, Real.cosh_eq, Real.tanh_eq_sinh_div_cosh]
  field_simp
  ring

/-- The energy release rate sg·u(0) of each channel equals (sg²·Lg/Ep)·tanh(Sg/(2·Lg)). -/
theorem array_release_rate_eq_tanh_of_spacing (Ep sg Lg Sg : ℝ) (hEp : 0 < Ep) (hsg : 0 < sg) (hLg : 0 < Lg) (hSg : 0 < Sg) :
    sg * (sg * Lg / Ep * sinh ((Sg / 2 - 0) / Lg) / cosh (Sg / (2 * Lg))) = sg ^ 2 * Lg / Ep * tanh (Sg / (2 * Lg)) := by
  simp only [Real.sinh_eq, Real.cosh_eq, Real.tanh_eq_sinh_div_cosh]
  field_simp
  ring

end ParallelChannelCracksInATensioned
